import Mathlib

/-!
# Detailed balance in a solar cell with carrier multiplication

A solar cell at temperature T_c and voltage V exchanges each photon of energy E for m electron–hole pairs, thermalised with chemical potential qV each. For a radiation mode, n is the mean occupation and y = (E − m·qV)/(kT_c). Along a ray, dn/dℓ = −A[n − e^(−y)(1 + n)], with path length ℓ and a coefficient A > 0.

The sun is a black body at T_s. With m = ⌊E/E_g⌋, full concentration and the gap E_g tending to zero at fixed v = qV/E_g < 1, the cell radiates like a black body at T = T_c/(1 − v). Its efficiency tends to (1 − t0/t)(1 − t⁴), where t = T/T_s and t0 = T_c/T_s. The ray equation and this limiting efficiency are taken as given.
-/

open Real

namespace DetailedBalanceInASolarCell

/-- For y > 0 and n > 0, the absorption term minus the emission term, n − e^(−y)(1 + n), equals (1 − e^(−y))(n − n₀). Here n₀ = 1/(e^y − 1) is the Planck occupation with photon chemical potential m·qV. -/
theorem net_absorption_factors_through_planck_occupation (y n : ℝ) (hy : 0 < y) (hn : 0 < n) (hne : exp y - 1 ≠ 0) :
    n - exp (-y) * (1 + n) = (1 - exp (-y)) * (n - 1 / (exp y - 1)) := by
  simp only [Real.exp_add, Real.exp_sub, Real.exp_neg]
  field_simp
  ring

/-- For positive t and t0, the derivative of the limiting efficiency (1 − t0/t)(1 − t⁴) with respect to the reduced radiation temperature t is −(4t⁵ − 3·t0·t⁴ − t0)/t². -/
theorem deriv_limiting_efficiency_wrt_radiation_temperature (t t0 : ℝ) (ht : 0 < t) (ht0 : 0 < t0) :
    deriv (fun t ↦ (1 - t0 / t) * (1 - t ^ 4)) t = (-(4 * t ^ 5 - 3 * t0 * t ^ 4 - t0)) / t ^ 2 := by
  have hder : HasDerivAt (fun t ↦ (1 - t0 / t) * (1 - t ^ 4)) _ t :=
    (((hasDerivAt_const _ t0).fun_div (hasDerivAt_id' _) (by positivity)).const_sub 1).fun_mul (((hasDerivAt_id' _).fun_pow 4).const_sub 1)
  rw [hder.deriv]
  field_simp
  ring

end DetailedBalanceInASolarCell
